import Mathlib

/-!
# Front-to-back temperature difference of a wafer heated from one side

A wafer of thickness hs, constant thermal conductivity ks and constant volumetric heat capacity Cs absorbs a constant flux qs at its front surface, and each of its two faces emits the flux es. Heat flow is one-dimensional, and absorption and emission occur at the surfaces. The variable t is time; x and y are depths below the front, with the back at depth hs. All these quantities are taken as positive.

For constant es, the temperature profile after transients have decayed is taken as given, up to an additive constant:

T(y,t) = (qs − 2·es)·t/(Cs·hs) − (qs − es)·y/ks + (qs − 2·es)·y²/(2·ks·hs).

The temperature difference between a depth and its mirror image about the midplane is u(y) = T(y,t) − T(hs − y,t).
-/

open Real

namespace FrontToBackTemperatureDifferenceOf

/-- For the profile T, the temperature at depth y minus that at depth hs − y equals qs·(hs − 2y)/(2·ks), independent of the time, the heat capacity and the emitted flux. -/
theorem mirror_depth_temperature_difference (t y hs ks Cs qs es : ℝ) (ht : 0 < t) (hy : 0 < y) (hhs : 0 < hs) (hks : 0 < ks)
    (hCs : 0 < Cs) (hqs : 0 < qs) (hes : 0 < es) :
    (qs - 2 * es) * t / (Cs * hs) - (qs - es) * y / ks + (qs - 2 * es) * y ^ 2 / (2 * ks * hs) - ((qs - 2 * es) * t / (Cs * hs) - (qs - es) * (hs - y) / ks + (qs - 2 * es) * (hs - y) ^ 2 / (2 * ks * hs)) = qs * (hs - 2 * y) / (2 * ks) := by
  field_simp
  ring

/-- For the stationary difference u(x) = qs·(hs − 2x)/(2·ks), the flux −ks·du/dx equals the absorbed flux qs. -/
theorem difference_profile_flux_eq_absorbed_flux (x hs ks qs : ℝ) (hx : 0 < x) (hhs : 0 < hs) (hks : 0 < ks) (hqs : 0 < qs) :
    (-ks) * deriv (fun x ↦ qs * (hs - 2 * x) / (2 * ks)) x = qs := by
  have hder : HasDerivAt (fun x ↦ qs * (hs - 2 * x) / (2 * ks)) _ x :=
    ((((hasDerivAt_id' _).const_mul 2).const_sub hs).const_mul qs).div_const (2 * ks)
  rw [hder.deriv]
  field_simp

/-- For the profile T, the front temperature exceeds the back temperature by qs·hs/(2·ks), independent of the time, the heat capacity and the emitted flux. -/
theorem front_to_back_temperature_difference (t hs ks Cs qs es : ℝ) (ht : 0 < t) (hhs : 0 < hs) (hks : 0 < ks) (hCs : 0 < Cs)
    (hqs : 0 < qs) (hes : 0 < es) :
    (qs - 2 * es) * t / (Cs * hs) - (qs - es) * 0 / ks + (qs - 2 * es) * 0 ^ 2 / (2 * ks * hs) - ((qs - 2 * es) * t / (Cs * hs) - (qs - es) * hs / ks + (qs - 2 * es) * hs ^ 2 / (2 * ks * hs)) = qs * hs / (2 * ks) := by
  field_simp
  ring

end FrontToBackTemperatureDifferenceOf
